import Mathlib

/-!
# Three-phonon absorption of longitudinal sound: coupling and occupation factors

In a crystal modelled as an isotropic continuum, a longitudinal sound quantum and a thermal longitudinal phonon merge into another thermal longitudinal phonon. The elastic energy density is ½ρv²S² − ⅓γρv²S³, where S is the dilatation, ρ the density (rh), v the sound velocity (vs) and γ the Grüneisen parameter (g0). The crystal volume is Vo, and hb is the reduced Planck constant ħ. The angular frequencies are w1 for the sound quantum, w2 for the absorbed thermal phonon and w3 for the resulting one. With ω = vk for each phonon, its squared dilatation amplitude is ħω/(2ρVv²), where V is the volume. The coupling, as an angular frequency, has magnitude 2γρv²V/ħ times the three amplitudes. The Bose occupations n1 and n2 are taken at the angular frequencies ε and ε + w1, respectively.
-/

open Real

namespace ThreePhononAbsorptionOfLongitudinalSound

/-- The square of 2γρv²V/ħ, multiplied by the squared dilatation amplitudes of the three phonons, equals γ²ħ·w1·w2·w3/(2ρVv²). This is the squared magnitude of the three-phonon coupling. -/
theorem squared_three_phonon_coupling (g0 hb rh vs Vo w1 w2 w3 : ℝ) (hg0 : 0 < g0) (hhb : 0 < hb) (hrh : 0 < rh) (hvs : 0 < vs)
    (hVo : 0 < Vo) (hw1 : 0 < w1) (hw2 : 0 < w2) (hw3 : 0 < w3) :
    (2 * g0 * rh * vs ^ 2 * Vo / hb) ^ 2 * (hb * w1 / (2 * rh * Vo * vs ^ 2)) * (hb * w2 / (2 * rh * Vo * vs ^ 2)) * (hb * w3 / (2 * rh * Vo * vs ^ 2)) = g0 ^ 2 * hb * w1 * w2 * w3 / (2 * rh * Vo * vs ^ 2) := by
  field_simp

/-- The occupation factor for absorbing a sound quantum, n1(n2 + 1), minus the one for emitting it, (n1 + 1)n2, equals the difference of the occupations, n1 − n2. -/
theorem absorption_minus_emission_occupation_factor (n1 n2 : ℝ) (hn1 : 0 < n1) (hn2 : 0 < n2) :
    n1 * (n2 + 1) - (n1 + 1) * n2 = n1 - n2 := by
  ring

end ThreePhononAbsorptionOfLongitudinalSound
